import Mathlib

/-!
# Dependence of a reciprocal-space Ewald term on the splitting parameter

Point charges in a uniform neutralising background are repeated over a three-dimensional lattice (Gaussian units). In their Ewald energy per cell, each nonzero reciprocal lattice vector G contributes |S(G)|²·(2π/V)·exp(−G²/4α²)/G², where V is the cell volume, α the splitting parameter and S(G) the structure factor, which is independent of α. This expression is taken as given. Its derivative with respect to homogeneous strain has a trace equal to the term itself times G²/(2α²) − 1, which enters the virial identity.

In the theorems, gx, gy, gz are the Cartesian components of G, al is α and vol is V; all five are assumed positive. G02 is G² = gx² + gy² + gz². EG0 is (2π/V)·exp(−G²/4α²)/G², the reciprocal-space energy term without its factor |S(G)|².
-/

open Real

namespace DependenceOfAReciprocalSpaceEwald

/-- The derivative with respect to α of the reciprocal-space term (2π/V)·exp(−G²/4α²)/G², at fixed G and V, is (π/(Vα³))·exp(−G²/4α²). -/
theorem reciprocal_term_deriv_splitting_parameter (gx gy gz al vol G02 : ℝ) (hgx : 0 < gx) (hgy : 0 < gy) (hgz : 0 < gz) (hal : 0 < al)
    (hvol : 0 < vol) (eG02 : G02 = gx ^ 2 + gy ^ 2 + gz ^ 2) :
    deriv (fun al ↦ 2 * π / vol * exp ((-(gx ^ 2 + gy ^ 2 + gz ^ 2)) / (4 * al ^ 2)) / (gx ^ 2 + gy ^ 2 + gz ^ 2)) al = π / (vol * al ^ 3) * exp ((-G02) / (4 * al ^ 2)) := by
  subst eG02
  have hder : HasDerivAt (fun al ↦ 2 * π / vol * exp ((-(gx ^ 2 + gy ^ 2 + gz ^ 2)) / (4 * al ^ 2)) / (gx ^ 2 + gy ^ 2 + gz ^ 2)) _ al :=
    (((hasDerivAt_const _ (-(gx ^ 2 + gy ^ 2 + gz ^ 2))).fun_div (((hasDerivAt_id' _).fun_pow 2).const_mul 4) (by positivity)).exp.const_mul (2 * π / vol)).div_const (gx ^ 2 + gy ^ 2 + gz ^ 2)
  rw [hder.deriv]
  field_simp
  ring

/-- The reciprocal-space term EG0 multiplied by the trace factor G²/(2α²) − 1 equals α·∂EG0/∂α − EG0, with the derivative taken at fixed G and V. -/
theorem reciprocal_trace_term_eq_alpha_deriv_sub_self (gx gy gz al vol G02 EG0 : ℝ) (hgx : 0 < gx) (hgy : 0 < gy) (hgz : 0 < gz) (hal : 0 < al)
    (hvol : 0 < vol) (eG02 : G02 = gx ^ 2 + gy ^ 2 + gz ^ 2)
    (eEG0 : EG0 = 2 * π / vol * exp ((-G02) / (4 * al ^ 2)) / G02) :
    EG0 * (G02 / (2 * al ^ 2) - 1) = al * deriv (fun al ↦ 2 * π / vol * exp ((-(gx ^ 2 + gy ^ 2 + gz ^ 2)) / (4 * al ^ 2)) / (gx ^ 2 + gy ^ 2 + gz ^ 2)) al - EG0 := by
  subst eEG0 eG02
  have hder : HasDerivAt (fun al ↦ 2 * π / vol * exp ((-(gx ^ 2 + gy ^ 2 + gz ^ 2)) / (4 * al ^ 2)) / (gx ^ 2 + gy ^ 2 + gz ^ 2)) _ al :=
    (((hasDerivAt_const _ (-(gx ^ 2 + gy ^ 2 + gz ^ 2))).fun_div (((hasDerivAt_id' _).fun_pow 2).const_mul 4) (by positivity)).exp.const_mul (2 * π / vol)).div_const (gx ^ 2 + gy ^ 2 + gz ^ 2)
  rw [hder.deriv]
  field_simp
  ring

end DependenceOfAReciprocalSpaceEwald
